import Mathlib

/-!
# Sensitivity of the recovered on-resistance to three averaged readings

A gallium nitride transistor is turned on after off-state drain bias, and its on-resistance falls to a recovered value Rₛ as trapped charge empties. The excess resistance is taken to decay as a single exponential with time constant τ. The positive numbers m1, m2 and m3 are the mean resistances in three time windows of equal width, whose opening delays are equally spaced by Δ. Their successive differences are e1 = m1 − m2 and e2 = m2 − m3, with e1 ≠ 0 and e1 ≠ e2. The ratio qS = e2/e1 is the decay factor exp(−Δ/τ) from one window to the next. Eliminating the exponential gives the recovered resistance in terms of the readings, Rₛ = m1 − (m1 − m2)²/((m1 − m2) − (m2 − m3)).
-/

open Real

namespace SensitivityOfTheRecoveredOnResistance

/-- The partial derivative of the recovered resistance with respect to the first reading m1, with m2 and m3 held fixed, is qS²/(1 − qS)². -/
theorem deriv_recovered_resistance_wrt_first_reading (m1 m2 m3 e1 e2 qS : ℝ) (hm1 : 0 < m1) (hm2 : 0 < m2) (hm3 : 0 < m3) (hne : e1 ≠ 0)
    (hne1 : m1 - m2 - (m2 - m3) ≠ 0) (hne2 : (1 - qS) ^ 2 ≠ 0) (ee1 : e1 = m1 - m2)
    (ee2 : e2 = m2 - m3) (eqS : qS = e2 / e1) :
    deriv (fun m1 ↦ m1 - (m1 - m2) ^ 2 / (m1 - m2 - (m2 - m3))) m1 = qS ^ 2 / (1 - qS) ^ 2 := by
  subst eqS ee2 ee1
  have hder : HasDerivAt (fun m1 ↦ m1 - (m1 - m2) ^ 2 / (m1 - m2 - (m2 - m3))) _ m1 :=
    (hasDerivAt_id' _).fun_sub ((((hasDerivAt_id' _).sub_const m2).fun_pow 2).fun_div (((hasDerivAt_id' _).sub_const m2).sub_const (m2 - m3)) hne1)
  rw [hder.deriv]
  field_simp
  ring

/-- The partial derivative of the recovered resistance with respect to the second reading m2, with m1 and m3 held fixed, is −2qS/(1 − qS)². -/
theorem deriv_recovered_resistance_wrt_second_reading (m1 m2 m3 e1 e2 qS : ℝ) (hm1 : 0 < m1) (hm2 : 0 < m2) (hm3 : 0 < m3) (hne : e1 ≠ 0)
    (hne1 : m1 - m2 - (m2 - m3) ≠ 0) (hne2 : (1 - qS) ^ 2 ≠ 0) (ee1 : e1 = m1 - m2)
    (ee2 : e2 = m2 - m3) (eqS : qS = e2 / e1) :
    deriv (fun m2 ↦ m1 - (m1 - m2) ^ 2 / (m1 - m2 - (m2 - m3))) m2 = (-2) * qS / (1 - qS) ^ 2 := by
  subst eqS ee2 ee1
  have hder : HasDerivAt (fun m2 ↦ m1 - (m1 - m2) ^ 2 / (m1 - m2 - (m2 - m3))) _ m2 :=
    ((((hasDerivAt_id' _).const_sub m1).fun_pow 2).fun_div (((hasDerivAt_id' _).const_sub m1).fun_sub ((hasDerivAt_id' _).sub_const m3)) hne1).const_sub m1
  rw [hder.deriv]
  field_simp
  ring

/-- The partial derivative of the recovered resistance with respect to the third reading m3, with m1 and m2 held fixed, is 1/(1 − qS)². -/
theorem deriv_recovered_resistance_wrt_third_reading (m1 m2 m3 e1 e2 qS : ℝ) (hm1 : 0 < m1) (hm2 : 0 < m2) (hm3 : 0 < m3) (hne : e1 ≠ 0)
    (hne1 : m1 - m2 - (m2 - m3) ≠ 0) (hne2 : (1 - qS) ^ 2 ≠ 0) (ee1 : e1 = m1 - m2)
    (ee2 : e2 = m2 - m3) (eqS : qS = e2 / e1) :
    deriv (fun m3 ↦ m1 - (m1 - m2) ^ 2 / (m1 - m2 - (m2 - m3))) m3 = 1 / (1 - qS) ^ 2 := by
  subst eqS ee2 ee1
  have hder : HasDerivAt (fun m3 ↦ m1 - (m1 - m2) ^ 2 / (m1 - m2 - (m2 - m3))) _ m3 :=
    ((hasDerivAt_const _ ((m1 - m2) ^ 2)).fun_div (((hasDerivAt_id' _).const_sub m2).const_sub (m1 - m2)) hne1).const_sub m1
  rw [hder.deriv]
  field_simp
  ring

end SensitivityOfTheRecoveredOnResistance
